import Mathlib

/-!
# Andreev conversion probability of a Majorana wire with split end modes

A lead with one spin-degenerate mode touches a grounded superconducting wire with a Majorana mode at each end; only the near one couples to the lead. Electrons are noninteracting, the coupling is energy-independent, the gap far exceeds all other energies, and the temperature is zero. The differential conductance is G = (2e²/h) Tr(r_he† r_he) at energy E = eV, where r_he is the electron-to-hole block of the reflection matrix and the trace runs over spin. The Mahaux–Weidenmüller formula gives this trace, the conversion probability, as Γ²/(z² + Γ²) with z = E − ε²/E; this is taken as the premise. In the theorems, x is the energy E, d is the splitting parameter ε (the wire levels lie at ±ε), p is the half-width Γ due to the lead, and z is x − d²/x.
-/

open Real

namespace AndreevConversionProbabilityOfAMajorana

/-- For positive E, ε and Γ, substituting z = E − ε²/E turns the conversion probability Γ²/(z² + Γ²) into Γ²E²/[(E² − ε²)² + Γ²E²]. -/
theorem conversion_probability_in_terms_of_energy (x d p z : ℝ) (hx : 0 < x) (hd : 0 < d) (hp : 0 < p) (hne : z ^ 2 + p ^ 2 ≠ 0)
    (hne1 : (x ^ 2 - d ^ 2) ^ 2 + p ^ 2 * x ^ 2 ≠ 0) (ez : z = x - d ^ 2 / x) :
    p ^ 2 / (z ^ 2 + p ^ 2) = p ^ 2 * x ^ 2 / ((x ^ 2 - d ^ 2) ^ 2 + p ^ 2 * x ^ 2) := by
  subst ez
  field_simp

/-- For ε = 0 and positive E and Γ, the conversion probability reduces to the Lorentzian Γ²/(E² + Γ²). -/
theorem conversion_probability_lorentzian_without_splitting (x p : ℝ) (hx : 0 < x) (hp : 0 < p) (hne : (x ^ 2 - 0 ^ 2) ^ 2 + p ^ 2 * x ^ 2 ≠ 0) :
    p ^ 2 * x ^ 2 / ((x ^ 2 - 0 ^ 2) ^ 2 + p ^ 2 * x ^ 2) = p ^ 2 / (x ^ 2 + p ^ 2) := by
  field_simp
  ring

/-- For positive ε and Γ, the conversion probability equals 1 at E = ε, which corresponds to G = 2e²/h. -/
theorem conversion_probability_eq_one_at_split_level (d p : ℝ) (hd : 0 < d) (hp : 0 < p) (hne : (d ^ 2 - d ^ 2) ^ 2 + p ^ 2 * d ^ 2 ≠ 0) :
    p ^ 2 * d ^ 2 / ((d ^ 2 - d ^ 2) ^ 2 + p ^ 2 * d ^ 2) = 1 := by
  field_simp
  ring

end AndreevConversionProbabilityOfAMajorana
